import Mathlib

/-!
# Second-harmonic response of filled bands: resonance-factor identities in two gauges

Independent electrons in a two-dimensional crystal at zero temperature fill the valence bands and respond at 2ω to a uniform field of frequency ω. The second-harmonic response is derived in the length gauge (density matrix) and, for two bands, in the velocity gauge (Bloch vector).

w is the photon energy ħω, with 2w below the smallest gap. En, Em and El are the energies of bands n, m and l at one crystal momentum. k is the wave number along the field in dimensionless form, ep a sample band separation, gg a sample squared magnitude of the interband position element, and qq = ep² − w². Dl is the separation of the two bands in the two-band case, and D is half of it. lam stands for the frequency parameter λ, which is −iw/2 in the Bloch-vector equations but is taken here as real and positive.
-/

open Real

namespace SecondHarmonicResponseOfFilledBands

/-- For filled bands n and m and an empty band l, the two one-photon resonance terms combine into a single fraction. Its numerator is minus the two-photon detuning En − Em − 2w. -/
theorem one_photon_terms_combine_to_two_photon_numerator (w En Em El : ℝ) (hw : 0 < w) (hne : El - Em - w ≠ 0) (hne1 : En - El - w ≠ 0)
    (hne2 : (El - Em - w) * (En - El - w) ≠ 0) :
    (-1) / (El - Em - w) - 1 / (En - El - w) = (-(En - Em - 2 * w)) / ((El - Em - w) * (En - El - w)) := by
  field_simp
  ring

/-- For the sample band separation 3 + cos k and squared position element 2 + sin k, the length-gauge current terms ep·gg′/(2qq) − ep′·gg/(2qq), less w²·gg·ep′/qq², equal the k-derivative of ep·gg/(2qq). -/
theorem intraband_current_remainder_is_total_derivative_for_sample_bands (k w ep gg qq : ℝ) (hk : 0 < k) (hw : 0 < w) (hne : 2 * qq ≠ 0) (hne1 : qq ^ 2 ≠ 0)
    (hne2 : 2 * ((3 + cos k) ^ 2 - w ^ 2) ≠ 0) (eep : ep = 3 + cos k) (egg : gg = 2 + sin k)
    (eqq : qq = ep ^ 2 - w ^ 2) :
    ep * deriv (fun k ↦ 2 + sin k) k / (2 * qq) - deriv (fun k ↦ 3 + cos k) k * gg / (2 * qq) - w ^ 2 * gg * deriv (fun k ↦ 3 + cos k) k / qq ^ 2 = deriv (fun k ↦ (3 + cos k) * (2 + sin k) / (2 * ((3 + cos k) ^ 2 - w ^ 2))) k := by
  subst eqq egg eep
  have hder1 : HasDerivAt (fun k ↦ 2 + sin k) _ k :=
    (hasDerivAt_id' _).sin.const_add 2
  have hder2 : HasDerivAt (fun k ↦ 3 + cos k) _ k :=
    (hasDerivAt_id' _).cos.const_add 3
  have hder3 : HasDerivAt (fun k ↦ (3 + cos k) * (2 + sin k) / (2 * ((3 + cos k) ^ 2 - w ^ 2))) _ k :=
    (((hasDerivAt_id' _).cos.const_add 3).fun_mul ((hasDerivAt_id' _).sin.const_add 2)).fun_div (((((hasDerivAt_id' _).cos.const_add 3).fun_pow 2).sub_const (w ^ 2)).const_mul 2) hne2
  rw [hder1.deriv, hder2.deriv, hder3.deriv]
  field_simp
  ring

/-- The three resonance terms of the two-band susceptibility in the length gauge add up to 3Dl² / ((Dl² − w²)(Dl² − 4w²)). -/
theorem length_gauge_two_band_resonance_sum (w Dl : ℝ) (hw : 0 < w) (hDl : 0 < Dl) (hne : (Dl - w) * (Dl - 2 * w) ≠ 0)
    (hne1 : Dl ^ 2 - w ^ 2 ≠ 0) (hne2 : (Dl ^ 2 - w ^ 2) * (Dl ^ 2 - 4 * w ^ 2) ≠ 0) :
    1 / ((Dl - w) * (Dl - 2 * w)) + 1 / ((Dl + w) * (Dl + 2 * w)) + 1 / (Dl ^ 2 - w ^ 2) = 3 * Dl ^ 2 / ((Dl ^ 2 - w ^ 2) * (Dl ^ 2 - 4 * w ^ 2)) := by
  grind

/-- For real positive lam, the difference of the two velocity-gauge terms, each with a prefactor linear in lam, equals a single fraction with numerator 3·lam³·D². -/
theorem velocity_gauge_term_difference_is_cubic_over_denominators (D lam : ℝ) (hD : 0 < D) (hlam : 0 < lam) :
    lam * D ^ 2 * (1 / (D ^ 2 + lam ^ 2) - 1 / (D ^ 2 + 4 * lam ^ 2)) = 3 * lam ^ 3 * D ^ 2 / ((D ^ 2 + lam ^ 2) * (D ^ 2 + 4 * lam ^ 2)) := by
  field_simp
  ring

/-- The two-photon resonance factor 1/(Dl² − 4w²) minus the one-photon factor 1/(Dl² − w²), divided by 3w², equals the product of the two factors. -/
theorem resonance_factor_difference_over_three_w_sq_eq_product (w Dl : ℝ) (hw : 0 < w) (hDl : 0 < Dl) (hne : Dl ^ 2 - 4 * w ^ 2 ≠ 0)
    (hne1 : Dl ^ 2 - w ^ 2 ≠ 0) (hne2 : (Dl ^ 2 - w ^ 2) * (Dl ^ 2 - 4 * w ^ 2) ≠ 0) :
    (1 / (Dl ^ 2 - 4 * w ^ 2) - 1 / (Dl ^ 2 - w ^ 2)) / (3 * w ^ 2) = 1 / ((Dl ^ 2 - w ^ 2) * (Dl ^ 2 - 4 * w ^ 2)) := by
  field_simp
  ring

end SecondHarmonicResponseOfFilledBands
